import Mathlib

/-!
# Phase separation in the t–J model: mixture energy, electron evaporation and bound pairs

In the square-lattice t–J model (hopping t, exchange J, no double occupancy), doping means holes per site. The undoped antiferromagnet has energy per site Ea = −2·Bs·J, which defines Bs. At mean doping x, a mixture puts all holes in a fraction x/y of the sites, with doping y ≥ x and energy per site Eb; wall energy is neglected. The doped phase's energy per hole is (Eb − Ea)/y. For a dilute gas of n evaporated electrons per site, each of energy −w, this becomes (2·Bs·J − w·n)/(1 − n).

A two-electron singlet with zero total momentum, full square symmetry and energy −W < −8t obeys the bound-state condition 16t²·gg + J(1 − W·gg) = 0, taken as given. Here gg is the lattice Green function, the Brillouin-zone average of 1/(W − 4t(cos kx + cos ky)).
-/

open Real

namespace PhaseSeparationInTheTJ

/-- A mixture with a fraction 1 − x/y of undoped sites and a fraction x/y at doping y has an energy per site equal to the undoped value Ea plus x times the energy per hole (Eb − Ea)/y. -/
theorem mixture_energy_eq_undoped_plus_doping_times_energy_per_hole (x y Ea Eb : ℝ) (hx : 0 < x) (hy : 0 < y) :
    (1 - x / y) * Ea + x / y * Eb = Ea + x * (Eb - Ea) / y := by
  ring

/-- The derivative of the energy per hole (2·Bs·J − w·n)/(1 − n) with respect to the density n of evaporated electrons is 2·Bs·J − w at n = 0. -/
theorem energy_per_hole_slope_at_zero_electron_density (J Bs w : ℝ) (hJ : 0 < J) (hBs : 0 < Bs) (hw : 0 < w) :
    deriv (fun n ↦ (2 * Bs * J - w * n) / (1 - n)) 0 = 2 * Bs * J - w := by
  have hder : HasDerivAt (fun n ↦ (2 * Bs * J - w * n) / (1 - n)) _ 0 :=
    (((hasDerivAt_id' _).const_mul w).const_sub (2 * Bs * J)).fun_div ((hasDerivAt_id' _).const_sub 1) (by positivity)
  rw [hder.deriv]
  ring

/-- For W ≠ 1/gg, the exchange coupling J = 16t²/(W − 1/gg) satisfies the singlet pair's bound-state condition 16t²·gg + J(1 − W·gg) = 0. -/
theorem exchange_coupling_satisfies_pair_bound_state_condition (t W gg : ℝ) (ht : 0 < t) (hW : 0 < W) (hgg : 0 < gg) (hne : W - 1 / gg ≠ 0) :
    16 * t ^ 2 * gg + 16 * t ^ 2 / (W - 1 / gg) * (1 - W * gg) = 0 := by
  grind

end PhaseSeparationInTheTJ
